import Mathlib

/-!
# Phase difference between neighbouring modes of a spiral spectrometer: slopes in frequency and temperature

Light travels through a multimode spiral waveguide. Neighbouring modes differ in effective index, and so in phase at the end of the path. The two theorems differentiate this phase difference, first by optical frequency and then by temperature.

In the first theorem, x is the optical frequency, b is the path length divided by the vacuum speed of light, and a / x² is the index difference, with a constant coefficient a.

In the second theorem, x is the temperature change since calibration and y is the fixed vacuum wavelength. At calibration the index difference is a and the path length is b. The index difference changes linearly with temperature, with slope d, and the path expands linearly, with expansion coefficient f. Here a, b, d, f and y are positive.
-/

open Real

namespace PhaseDifferenceBetweenNeighbouringModesOf

/-- For an index difference proportional to the inverse square of the optical frequency, the derivative of the phase difference with respect to frequency is 2πb times the group-index difference. The latter is the index difference plus the frequency times its derivative with respect to frequency. -/
theorem phase_frequency_slope_for_inverse_square_index_difference (x a b : ℝ) (hx : 0 < x) (ha : 0 < a) (hb : 0 < b) :
    deriv (fun x ↦ 2 * π * b * (a / x ^ 2) * x) x = 2 * π * b * (a / x ^ 2 + x * deriv (fun x ↦ a / x ^ 2) x) := by
  have hder1 : HasDerivAt (fun x ↦ 2 * π * b * (a / x ^ 2) * x) _ x :=
    (((hasDerivAt_const _ a).fun_div ((hasDerivAt_id' _).fun_pow 2) (by positivity)).const_mul (2 * π * b)).fun_mul (hasDerivAt_id' _)
  have hder2 : HasDerivAt (fun x ↦ a / x ^ 2) _ x :=
    (hasDerivAt_const _ a).fun_div ((hasDerivAt_id' _).fun_pow 2) (by positivity)
  rw [hder1.deriv, hder2.deriv]
  ring

/-- At the calibration temperature and fixed wavelength, the derivative of the phase difference with respect to temperature is 2πb/y times the sum of two terms: the temperature slope of the index difference, and the expansion coefficient times the index difference. -/
theorem phase_temperature_slope_at_calibration (a b d f y : ℝ) (ha : 0 < a) (hb : 0 < b) (hd : 0 < d) (hf : 0 < f) (hy : 0 < y) :
    deriv (fun x ↦ 2 * π * (a + d * x) * b * (1 + f * x) / y) 0 = 2 * π * b * (d + f * a) / y := by
  have hder : HasDerivAt (fun x ↦ 2 * π * (a + d * x) * b * (1 + f * x) / y) _ 0 :=
    ((((((hasDerivAt_id' _).const_mul d).const_add a).const_mul (2 * π)).mul_const b).fun_mul (((hasDerivAt_id' _).const_mul f).const_add 1)).div_const y
  rw [hder.deriv]
  ring

end PhaseDifferenceBetweenNeighbouringModesOf
